import Mathlib

/-!
# Half-conversion cycle number of a field-cycled Al-doped HfO₂ film: dependence on thickness, temperature and field

In a model Al-doped HfO₂ film, nonpolar regions convert irreversibly to the polar phase during voltage pulses. Each cycle has one positive and one negative rectangular pulse of width tau. The field is uniform, with magnitude f = v/x, where v is the voltage amplitude and x the film thickness. For either polarity, all regions convert at the rate g·exp(−(w − m·f)/b). Here g is the attempt rate, w the zero-field barrier, m the activation dipole (all three constant), and b the thermal energy k_B·T. Half the regions have converted after N = ln 2·exp((w − m·f)/b)/(2·g·tau) cycles, with N treated as continuous. A constant built-in field of magnitude y < f strengthens one pulse and weakens the other, dividing N by cosh(m·y/b). The theorems take these expressions as given and differentiate their logarithms. All quantities are positive.
-/

open Real

namespace HalfConversionCycleNumberOfA

/-- At fixed voltage amplitude v, the derivative of ln N with respect to the film thickness x is m·v/(b·x²). -/
theorem log_half_cycles_deriv_thickness (w m b g tau x v : ℝ) (hw : 0 < w) (hm : 0 < m) (hb : 0 < b) (hg : 0 < g)
    (htau : 0 < tau) (hx : 0 < x) (hv : 0 < v) :
    deriv (fun x ↦ log (log 2 * exp ((w - m * (v / x)) / b) / (2 * g * tau))) x = m * v / (b * x ^ 2) := by
  have hder : HasDerivAt (fun x ↦ log (log 2 * exp ((w - m * (v / x)) / b) / (2 * g * tau))) _ x :=
    (((((((hasDerivAt_const _ v).fun_div (hasDerivAt_id' _) (by positivity)).const_mul m).const_sub w).div_const b).exp.const_mul (log 2)).div_const (2 * g * tau)).log (by positivity)
  rw [hder.deriv]
  field_simp
  ring

/-- At fixed field, the derivative of ln N with respect to the thermal energy b is −(w − m·f)/b², where w − m·f is the barrier lowered by the field. -/
theorem log_half_cycles_deriv_thermal_energy (w m f b g tau : ℝ) (hw : 0 < w) (hm : 0 < m) (hf : 0 < f) (hb : 0 < b) (hg : 0 < g)
    (htau : 0 < tau) :
    deriv (fun b ↦ log (log 2 * exp ((w - m * f) / b) / (2 * g * tau))) b = (-(w - m * f)) / b ^ 2 := by
  have hder : HasDerivAt (fun b ↦ log (log 2 * exp ((w - m * f) / b) / (2 * g * tau))) _ b :=
    ((((hasDerivAt_const _ (w - m * f)).fun_div (hasDerivAt_id' _) (by positivity)).exp.const_mul (log 2)).div_const (2 * g * tau)).log (by positivity)
  rw [hder.deriv]
  field_simp
  ring

/-- At fixed temperature and pulse width, the derivative of ln N with respect to the field f, multiplied by −b, equals the activation dipole m. -/
theorem activation_dipole_from_field_slope (w m f b g tau : ℝ) (hw : 0 < w) (hm : 0 < m) (hf : 0 < f) (hb : 0 < b) (hg : 0 < g)
    (htau : 0 < tau) :
    (-b) * deriv (fun f ↦ log (log 2 * exp ((w - m * f) / b) / (2 * g * tau))) f = m := by
  have hder : HasDerivAt (fun f ↦ log (log 2 * exp ((w - m * f) / b) / (2 * g * tau))) _ f :=
    ((((((hasDerivAt_id' _).const_mul m).const_sub w).div_const b).exp.const_mul (log 2)).div_const (2 * g * tau)).log (by positivity)
  rw [hder.deriv]
  field_simp

/-- At fixed temperature, pulse width and built-in field y, the derivative of ln(N/cosh(m·y/b)) with respect to the applied field f, multiplied by −b, also equals the activation dipole m. -/
theorem activation_dipole_from_field_slope_with_built_in_field (w m f b g tau y : ℝ) (hw : 0 < w) (hm : 0 < m) (hf : 0 < f) (hb : 0 < b) (hg : 0 < g)
    (htau : 0 < tau) (hy : 0 < y) :
    (-b) * deriv (fun f ↦ log (log 2 * exp ((w - m * f) / b) / (2 * g * tau) / cosh (m * y / b))) f = m := by
  have hder : HasDerivAt (fun f ↦ log (log 2 * exp ((w - m * f) / b) / (2 * g * tau) / cosh (m * y / b))) _ f :=
    (((((((hasDerivAt_id' _).const_mul m).const_sub w).div_const b).exp.const_mul (log 2)).div_const (2 * g * tau)).div_const (cosh (m * y / b))).log (by positivity)
  rw [hder.deriv]
  field_simp

end HalfConversionCycleNumberOfA
